import Mathlib

/-!
# Bias and undepleted core of a cylindrical pinned photodiode

A cylindrical n-type pillar of radius R, permittivity ε and uniform, fully ionised donor density Nd has a grounded p⁺ sidewall. Electrons are stored in a neutral core of radius r, reverse biased by V relative to the sidewall. The depletion edge is sharp, the field is static and radial, and the potential drop within the sidewall is neglected.

The symbol x = r²/R² is the undepleted fraction of the cross-section, s = ln(1/x), and log is the natural logarithm. Gauss's law gives the depletion law (Vp − V)/U = x(1 − ln x), where U = qNd R²/(4ε), q is the elementary charge, and Vp = U − Vbi is the pinch-off voltage for built-in voltage Vbi. This law is taken as given; the theorems concern its right side.
-/

open Real

namespace BiasAndUndepletedCoreOfA

/-- For x > 0, the expression x(1 − ln x) for the normalised bias below pinch-off, (Vp − V)/U, has derivative −ln x with respect to the undepleted fraction x. -/
theorem deriv_normalised_bias_below_pinch_off (x : ℝ) (hx : 0 < x) :
    deriv (fun x ↦ x * (1 - log x)) x = -log x := by
  have hder : HasDerivAt (fun x ↦ x * (1 - log x)) _ x :=
    (hasDerivAt_id' _).fun_mul (((hasDerivAt_id' _).log (by positivity)).const_sub 1)
  rw [hder.deriv]
  field_simp
  ring

/-- At the undepleted fraction x = exp(−s) with s > 0, the expression x(1 − ln x) for the normalised bias below pinch-off equals (1 + s) exp(−s). -/
theorem normalised_bias_below_pinch_off_in_log_variable (s : ℝ) (hs : 0 < s) :
    exp (-s) * (1 - log (exp (-s))) = (1 + s) * exp (-s) := by
  simp
  ring

end BiasAndUndepletedCoreOfA
